import Mathlib

/-!
# Hydrogen desorption on a temperature ramp: two identities for the coverage exponent

A hydrogen-terminated wafer is heated at a constant rate b. Desorption is first order, no hydrogen returns, and the rate constant is ν·exp(−En/(kb·Ts)). Here Ts is the absolute surface temperature, kb is Boltzmann's constant, and the desorption energy En and prefactor ν are constant. The remaining fraction of hydrogen is exp(−Φ), where Φ is the time integral of the rate constant.

With x = En/(kb·Ts), Φ contains the factor g(x) = ∫₀^∞ exp(−s)/(1 + s/x)² ds. The variable z stands for s/x, the dimensionless integration variable divided by x. When x is large and lies far more than 1 below its starting value, Φ is approximated by Φₐ = (ν·kb/(b·En))·Ts²·exp(−En/(kb·Ts)). In the theorems, log is the natural logarithm and deriv is the derivative with respect to Ts.
-/

open Real

namespace HydrogenDesorptionOnATemperatureRamp

/-- For z > 0, the factor 1/(1 + z)² in the integrand of g equals its linear part 1 − 2z plus the exact remainder z²(3 + 2z)/(1 + z)². -/
theorem inverse_square_eq_linear_part_add_remainder (z : ℝ) (hz : 0 < z) :
    1 / (1 + z) ^ 2 = 1 - 2 * z + z ^ 2 * (3 + 2 * z) / (1 + z) ^ 2 := by
  field_simp
  ring

/-- For positive Ts, En and kb, the temperature-dependent factor Ts²·exp(−En/(kb·Ts)) of Φₐ has logarithmic slope En/(kb·Ts) + 2. This slope is Ts times the derivative of the factor's logarithm with respect to Ts. -/
theorem log_slope_of_approximate_coverage_exponent (Ts En kb : ℝ) (hTs : 0 < Ts) (hEn : 0 < En) (hkb : 0 < kb) :
    Ts * deriv (fun Ts ↦ log (Ts ^ 2 * exp ((-En) / (kb * Ts)))) Ts = En / (kb * Ts) + 2 := by
  have hder : HasDerivAt (fun Ts ↦ log (Ts ^ 2 * exp ((-En) / (kb * Ts)))) _ Ts :=
    (((hasDerivAt_id' _).fun_pow 2).fun_mul ((hasDerivAt_const _ (-En)).fun_div ((hasDerivAt_id' _).const_mul kb) (by positivity)).exp).log (by positivity)
  rw [hder.deriv]
  field_simp
  ring

end HydrogenDesorptionOnATemperatureRamp
